import Mathlib

/-!
# Orbital energy shifts in a strained halide perovskite film

A cubic halide perovskite such as CsSnBr₃ grows as a film along a cubic axis z. It is strained equally along the in-plane axes x and y, without shear. The conduction edge comes from three orbitals X, Y, Z that transform like the coordinates and have equal energies in the unstrained crystal. Their energy shifts are taken to first order in strain and before spin-orbit coupling.

The in-plane strain is es = ε_xx = ε_yy, and the strain along the growth axis is zs = ε_zz. The coefficient l gives an orbital's energy shift per unit strain along its own axis, and n gives the shift per unit strain along each of the other two axes. The resulting energy shifts of X and Z are dX and dZ; Y shifts by the same amount as X.
-/

open Real

namespace OrbitalEnergyShiftsInAStrained

/-- The tetragonal crystal field, which is the shift of Z minus the shift of X, equals l − n times the difference between the growth-axis strain and the in-plane strain. -/
theorem crystal_field_eq_coefficient_difference_mul_strain_difference (l n es zs dX dZ : ℝ) (edX : dX = l * es + n * (es + zs))
    (edZ : dZ = l * zs + 2 * n * es) :
    dZ - dX = (l - n) * (zs - es) := by
  subst edZ edX
  ring

/-- The mean energy shift of the three orbitals X, Y and Z equals (l + 2n)/3 times the trace of the strain, 2ε_xx + ε_zz. -/
theorem mean_orbital_shift_proportional_to_strain_trace (l n es zs dX dZ : ℝ) (edX : dX = l * es + n * (es + zs))
    (edZ : dZ = l * zs + 2 * n * es) :
    (2 * dX + dZ) / 3 = (l + 2 * n) * (2 * es + zs) / 3 := by
  subst edZ edX
  ring

end OrbitalEnergyShiftsInAStrained
